import Mathlib

/-!
# Dissolution speed and contrast in a two-state model of a positive photoresist

A positive resist is modelled as independent columns of sites of height dd. The developer acts on the top site, which is blocked or open. Three memoryless steps occur: blocked → open with rate constant ww, blocked → removed with ka, and open → removed with kb. Each removal uncovers a blocked site. By premise ww = κxⁿ, where x is the converted fraction of dissolution inhibitor and κ, n, ka, kb are positive and independent of x.

In the steady state the top site is open with probability p = ww/(kb + ww), and the share of material leaving through the open state is f = ww/(ka + ww). The contrast d ln R/d ln x of the mean surface speed R equals n(f − p). The theorems are algebraic identities of this model, with all variables positive reals.
-/

open Real

namespace DissolutionSpeedAndContrastInA

/-- At p = ww/(kb + ww), the opening flux ww(1 − p) equals the flux kb·p of removal from the open state. -/
theorem steady_open_probability_balances_opening_and_removal (ww kb : ℝ) (hww : 0 < ww) (hkb : 0 < kb) :
    ww * (1 - ww / (kb + ww)) = kb * ww / (kb + ww) := by
  field_simp
  ring

/-- With p = ww/(kb + ww), the mean surface speed dd[ka(1 − p) + kb·p] equals dd·kb(ka + ww)/(kb + ww). -/
theorem mean_surface_speed_closed_form (ww ka kb dd : ℝ) (hww : 0 < ww) (hka : 0 < ka) (hkb : 0 < kb) (hdd : 0 < dd) :
    dd * (ka * (1 - ww / (kb + ww)) + kb * ww / (kb + ww)) = dd * kb * (ka + ww) / (kb + ww) := by
  field_simp
  ring

/-- The mean time 1/(ka + ww) spent blocked, plus the mean wait 1/kb in the open state weighted by the opening probability f = ww/(ka + ww), equals (kb + ww)/[kb(ka + ww)]. -/
theorem mean_time_per_site_closed_form (ww ka kb : ℝ) (hww : 0 < ww) (hka : 0 < ka) (hkb : 0 < kb) :
    1 / (ka + ww) + ww / (ka + ww) / kb = (kb + ww) / (kb * (ka + ww)) := by
  field_simp

/-- The share f of material leaving through the open state minus the share p of time spent open equals (kb − ka)/(ka + kb + ww + ka·kb/ww). -/
theorem open_material_share_minus_open_time_share (ww ka kb : ℝ) (hww : 0 < ww) (hka : 0 < ka) (hkb : 0 < kb) :
    ww / (ka + ww) - ww / (kb + ww) = (kb - ka) / (ka + kb + ww + ka * kb / ww) := by
  field_simp
  ring

/-- With the rate ratio r = kb/ka and p = ww/(kb + ww), the expression rp/(rp + 1 − p), whose denominator is assumed nonzero, equals the material share f = ww/(ka + ww). -/
theorem open_material_share_from_time_share_and_rate_ratio (ww ka kb : ℝ) (hww : 0 < ww) (hka : 0 < ka) (hkb : 0 < kb)
    (hne : kb / ka * (ww / (kb + ww)) + 1 - ww / (kb + ww) ≠ 0) :
    kb / ka * (ww / (kb + ww)) / (kb / ka * (ww / (kb + ww)) + 1 - ww / (kb + ww)) = ww / (ka + ww) := by
  grind

end DissolutionSpeedAndContrastInA
